import Mathlib

/-!
# Optimal friction for a harmonic mode at a finite BAOAB time step

A harmonic mode of frequency ω and friction γ > 0 follows Langevin dynamics, integrated by the BAOAB splitting with time step h. The symbols are s = ωh/2 (with s² < 1/2 in this setting), ws = ωh, a = exp(−γh), mu = 1 − s² and gs = gh, where g = (2/h)tanh(γh/2) is the effective friction. The correlation times of the potential and kinetic energy, divided by h, are tVs and tKs; their formulas are premises.

The following is background, not proved here. The total energy's correlation time τ_H satisfies (1 + mu²)τ_H/h = tVs + mu²·tKs + mu/gs. It is least at the effective friction g_H = ω(1 + mu)/√(1 + mu·s²). The spectral gap, the slowest decay rate of the correlations, peaks at g_G = 2ω√mu. The theorems are algebraic identities for these expressions.
-/

open Real

namespace OptimalFrictionForAHarmonicMode

/-- Given the formulas for the potential and kinetic correlation times, the weighted sum tVs + mu²·tKs + mu/gs, which stands for (1 + mu²)τ_H/h, equals (1 + mu)²/(2·gs) + (1 + mu·s²)·gs/(2·ws²). -/
theorem weighted_sum_for_total_energy_correlation_time (s a gs mu ws tKs tVs : ℝ) (hs : 0 < s) (ha : 0 < a) (hne : 2 * gs ≠ 0)
    (hne1 : 2 * mu * ws ^ 2 ≠ 0) (hne2 : gs ≠ 0) (egs : gs = 2 * (1 - a) / (1 + a))
    (emu : mu = 1 - s ^ 2) (ews : ws = 2 * s)
    (etKs : tKs = 1 / (2 * gs) + s ^ 2 * gs / (2 * mu * ws ^ 2))
    (etVs : tVs = 1 / (2 * gs) + gs / (2 * ws ^ 2)) :
    tVs + mu ^ 2 * tKs + mu / gs = (1 + mu) ^ 2 / (2 * gs) + (1 + mu * s ^ 2) * gs / (2 * ws ^ 2) := by
  subst etVs etKs ews emu egs
  grind

/-- For the effective friction g_H, with (g_H·h/2)² = s²(1 + mu)²/(1 + mu·s²), the difference 1 − (g_H·h/2)² equals mu³/(1 + mu·s²). -/
theorem one_sub_sq_scaled_total_energy_optimal_friction (s mu : ℝ) (hs : 0 < s) (hne : 1 + mu * s ^ 2 ≠ 0) (emu : mu = 1 - s ^ 2) :
    1 - s ^ 2 * (1 + mu) ^ 2 / (1 + mu * s ^ 2) = mu ^ 3 / (1 + mu * s ^ 2) := by
  subst emu
  grind

/-- For the effective friction g_G, with (g_G·h/2)² = 4s²·mu, the difference 1 − (g_G·h/2)² equals the square (1 − 2s²)². -/
theorem one_sub_sq_scaled_gap_optimal_friction (s mu : ℝ) (hs : 0 < s) (emu : mu = 1 - s ^ 2) :
    1 - 4 * s ^ 2 * mu = (1 - 2 * s ^ 2) ^ 2 := by
  subst emu
  ring

end OptimalFrictionForAHarmonicMode
